import Mathlib

/-!
# Fano profile of a Raman line: an identity and two values

In a p-doped semiconductor, a phonon of bare wave number ω₀ couples with constant strength V to a continuum of hole excitations of constant density ρ. Light creates both. The coupling shifts the phonon by Δ, so the resonance lies at ω_r = ω₀ + Δ(ω_r). The Raman intensity at the Raman shift ω, divided by that of the uncoupled continuum, is the Fano profile (qs + es)²/(1 + es²) if Δ is constant. Here es = (ω − ω_r)/Γ with Γ = πV²ρ, and qs = (ω_r − ω_z)/Γ, where ω_z is the Raman shift at which the intensity vanishes. If Δ varies with ω, the profile becomes, to first order in this variation, (qs + es)²/(1 + ss²es²), where ss = 1 − dΔ/dω, taken at ω_r. Both qs and ss are positive.
-/

open Real

namespace FanoProfileOfARamanLine

/-- The denominator of the Fano profile for constant Δ, multiplied by 1 + qs², minus the numerator equals (1 − qs·es)². -/
theorem fano_numerator_denominator_identity (es qs : ℝ) (hqs : 0 < qs) :
    (1 + qs ^ 2) * (1 + es ^ 2) - (qs + es) ^ 2 = (1 - qs * es) ^ 2 := by
  ring

/-- At es = (1/qs − qs)/2, the Fano profile for constant Δ equals 1: the intensity is that of the uncoupled continuum. -/
theorem fano_profile_eq_one_at_background_crossing (qs : ℝ) (hqs : 0 < qs) (hne : 1 + ((1 / qs - qs) / 2) ^ 2 ≠ 0) :
    (qs + (1 / qs - qs) / 2) ^ 2 / (1 + ((1 / qs - qs) / 2) ^ 2) = 1 := by
  field_simp
  ring

/-- At es = 1/(qs·ss²), the first-order profile for varying Δ has the value qs² + 1/ss². -/
theorem varying_shift_profile_value (qs ss : ℝ) (hqs : 0 < qs) (hss : 0 < ss) :
    (1 / (qs * ss ^ 2) + qs) ^ 2 / (1 + ss ^ 2 * (1 / (qs * ss ^ 2)) ^ 2) = qs ^ 2 + 1 / ss ^ 2 := by
  field_simp
  ring

end FanoProfileOfARamanLine
